import Mathlib

/-!
# Hot-wire array: slope of the flux-deficit bound and surface saturation

Infinitely long parallel wires, with spacing p and height ds above a substrate, emit radicals steadily, uniformly and with axial symmetry. Radicals fly straight and arrive at most once. Keeping only 2M+1 wires lowers the flux at lateral position xs, measured from the array's centre. For |xs| < Mp, this deficit, relative to the infinite array's mean flux, is bounded by the values of

B = [arctan(ds/(Ls − xs)) + arctan(ds/(Ls + xs))]/π

at Ls = Mp and Ls = (M+1)p, the lateral distances from the centre to the outermost wire and the first missing one. These bounds are taken as given.

An arriving radical irreversibly converts a surface site with probability β(1 − θ), where β is constant and θ is the fraction already converted. For local flux J and site density nₛ, the rate constant is ks = βJ/nₛ; ts is the exposure time.
-/

open Real

namespace HotWireArraySlopeOfThe

/-- For positive xs, ds and Ls with xs ≠ Ls, the derivative of B with respect to the lateral position xs is (ds/π)·[1/(ds² + (Ls − xs)²) − 1/(ds² + (Ls + xs)²)]. -/
theorem deficit_bound_lateral_derivative (xs ds Ls : ℝ) (hxs : 0 < xs) (hds : 0 < ds) (hLs : 0 < Ls) (hne : Ls - xs ≠ 0)
    (hne1 : ds ^ 2 + (Ls - xs) ^ 2 ≠ 0) :
    deriv (fun xs ↦ (arctan (ds / (Ls - xs)) + arctan (ds / (Ls + xs))) / π) xs = ds / π * (1 / (ds ^ 2 + (Ls - xs) ^ 2) - 1 / (ds ^ 2 + (Ls + xs) ^ 2)) := by
  have hder : HasDerivAt (fun xs ↦ (arctan (ds / (Ls - xs)) + arctan (ds / (Ls + xs))) / π) _ xs :=
    (((hasDerivAt_const _ ds).fun_div ((hasDerivAt_id' _).const_sub Ls) hne).arctan.fun_add ((hasDerivAt_const _ ds).fun_div ((hasDerivAt_id' _).const_add Ls) (by positivity)).arctan).div_const π
  rw [hder.deriv]
  field_simp
  ring

/-- For a positive rate constant ks and exposure time ts, the converted fraction θ = 1 − exp(−ks·ts) satisfies the site balance dθ/dts = ks·(1 − θ). -/
theorem converted_fraction_satisfies_site_balance (ks ts : ℝ) (hks : 0 < ks) (hts : 0 < ts) :
    deriv (fun ts ↦ 1 - exp ((-ks) * ts)) ts = ks * (1 - (1 - exp ((-ks) * ts))) := by
  have hder : HasDerivAt (fun ts ↦ 1 - exp ((-ks) * ts)) _ ts :=
    ((hasDerivAt_id' _).const_mul (-ks)).exp.const_sub 1
  rw [hder.deriv]
  ring

end HotWireArraySlopeOfThe
